import Mathlib

/-!
# Ideal mixing term of a chromium–iron alloy and its derivatives

A chromium–iron alloy stands in moist hydrogen, and oxidation takes metal out of it. How the Gibbs energy of the alloy responds depends on its mixing term. The alloy is taken as an ideal binary solution that contains nC moles of chromium and nF moles of iron, both positive. The mole fractions are then nC / (nC + nF) and nF / (nC + nF). The function nC · log(nC / (nC + nF)) + nF · log(nF / (nC + nF)) is the Gibbs energy of mixing divided by RT, where R is the gas constant, T the temperature and log the natural logarithm. The theorems give its derivatives with respect to the two amounts.
-/

open Real

namespace IdealMixingTermOfAChromium

/-- The derivative of the ideal Gibbs energy of mixing, divided by RT, with respect to the amount of chromium at a fixed amount of iron is the logarithm of the chromium mole fraction. -/
theorem deriv_mixing_term_chromium_eq_log_mole_fraction (nC nF : ℝ) (hnC : 0 < nC) (hnF : 0 < nF) :
    deriv (fun nC ↦ nC * log (nC / (nC + nF)) + nF * log (nF / (nC + nF))) nC = log (nC / (nC + nF)) := by
  have hder : HasDerivAt (fun nC ↦ nC * log (nC / (nC + nF)) + nF * log (nF / (nC + nF))) _ nC :=
    ((hasDerivAt_id' _).fun_mul (((hasDerivAt_id' _).fun_div ((hasDerivAt_id' _).add_const nF) (by positivity)).log (by positivity))).fun_add ((((hasDerivAt_const _ nF).fun_div ((hasDerivAt_id' _).add_const nF) (by positivity)).log (by positivity)).const_mul nF)
  rw [hder.deriv]
  field_simp
  ring

/-- The derivative of the ideal Gibbs energy of mixing, divided by RT, with respect to the amount of iron at a fixed amount of chromium is the logarithm of the iron mole fraction. -/
theorem deriv_mixing_term_iron_eq_log_mole_fraction (nC nF : ℝ) (hnC : 0 < nC) (hnF : 0 < nF) :
    deriv (fun nF ↦ nC * log (nC / (nC + nF)) + nF * log (nF / (nC + nF))) nF = log (nF / (nC + nF)) := by
  have hder : HasDerivAt (fun nF ↦ nC * log (nC / (nC + nF)) + nF * log (nF / (nC + nF))) _ nF :=
    ((((hasDerivAt_const _ nC).fun_div ((hasDerivAt_id' _).const_add nC) (by positivity)).log (by positivity)).const_mul nC).fun_add ((hasDerivAt_id' _).fun_mul (((hasDerivAt_id' _).fun_div ((hasDerivAt_id' _).const_add nC) (by positivity)).log (by positivity)))
  rw [hder.deriv]
  field_simp
  ring

end IdealMixingTermOfAChromium
